import Mathlib

/-!
# Sensitivity of the entropy gain of an anisotropic vapour jet to its initial temperatures

A parcel of aluminium vapour in a jet is modelled as a closed, homogeneous, force-free gas of structureless atoms that collide elastically in pairs. In the frame of its mean velocity, the initial velocity distribution is Gaussian, with temperature p along the jet and q in each of the two directions across it. Collisions bring the gas to a Maxwellian distribution at fixed number density. Conservation of energy gives the final temperature T = (p + 2q)/3, so 3p/(p + 2q) is p/T and 3q/(p + 2q) is q/T. The entropy gain per atom, divided by Boltzmann's constant, is 3/2 · log((p + 2q)/3) − log p / 2 − log q, with natural logarithms. Its derivative with respect to p at fixed q, multiplied by p, is the derivative with respect to log p; likewise for q at fixed p.
-/

open Real

namespace SensitivityOfTheEntropyGainOf

/-- The derivative of the entropy gain per atom, in units of Boltzmann's constant, with respect to the logarithm of the temperature along the jet is 1 − q/T. -/
theorem entropy_gain_deriv_log_parallel_temperature (p q : ℝ) (hp : 0 < p) (hq : 0 < q) :
    p * deriv (fun p ↦ 3 / 2 * log ((p + 2 * q) / 3) - log p / 2 - log q) p = 1 - 3 * q / (p + 2 * q) := by
  have hder : HasDerivAt (fun p ↦ 3 / 2 * log ((p + 2 * q) / 3) - log p / 2 - log q) _ p :=
    ((((((hasDerivAt_id' _).add_const (2 * q)).div_const 3).log (by positivity)).const_mul (3 / 2)).fun_sub (((hasDerivAt_id' _).log (by positivity)).div_const 2)).sub_const (log q)
  rw [hder.deriv]
  field_simp
  ring

/-- Half of p/T − 1 equals 1 − q/T, where T is the final temperature (p + 2q)/3. -/
theorem half_parallel_ratio_sub_one_eq_one_sub_perp_ratio (p q : ℝ) (hp : 0 < p) (hq : 0 < q) :
    (3 * p / (p + 2 * q) - 1) / 2 = 1 - 3 * q / (p + 2 * q) := by
  field_simp
  ring

/-- The derivative of the entropy gain per atom, in units of Boltzmann's constant, with respect to the logarithm of the temperature across the jet is −(1 − q/T). -/
theorem entropy_gain_deriv_log_perp_temperature (p q : ℝ) (hp : 0 < p) (hq : 0 < q) :
    q * deriv (fun q ↦ 3 / 2 * log ((p + 2 * q) / 3) - log p / 2 - log q) q = -(1 - 3 * q / (p + 2 * q)) := by
  have hder : HasDerivAt (fun q ↦ 3 / 2 * log ((p + 2 * q) / 3) - log p / 2 - log q) _ q :=
    (((((((hasDerivAt_id' _).const_mul 2).const_add p).div_const 3).log (by positivity)).const_mul (3 / 2)).sub_const (log p / 2)).fun_sub ((hasDerivAt_id' _).log (by positivity))
  rw [hder.deriv]
  field_simp
  ring

end SensitivityOfTheEntropyGainOf
